import Mathlib

/-!
# Boron pile-up at an interstitial sink: the two-cell transient

Boron in an isothermal, intrinsic, field-free, sealed silicon layer without interface trapping moves only as boron–interstitial pairs, assumed dilute and in local equilibrium. The layer is divided into two cells, each of width aa; cell 1 adjoins an oxide. The constant supersaturations s1 and s2 are the cells' interstitial concentrations divided by the equilibrium value. Dd is the boron diffusivity at equilibrium interstitial concentration, Cz the initial boron concentration in both cells, and t the time. All are positive.

The boron concentrations C₁, C₂ obey aa·dC₁/dt = −aa·dC₂/dt = −J, where J = −Dd·(s2·C₂ − s1·C₁)/aa is the flux from cell 1 to cell 2. The theorems take as given the expressions

C₁,₂ = Cz·[1 ± (s2 − s1)/(s1 + s2)·(1 − exp(−t/τ))],

with the plus sign for cell 1 and relaxation time τ = aa²/(Dd·(s1 + s2)).
-/

open Real

namespace BoronPileUpAtAnInterstitial

/-- For the given concentrations C₁ and C₂, the boron flux J = −Dd·(s2·C₂ − s1·C₁)/aa equals −(Dd·Cz/aa)·(s2 − s1)·exp(−t/τ). -/
theorem intercell_flux_decays_exponentially (s1 s2 t Dd aa Cz : ℝ) (hs1 : 0 < s1) (hs2 : 0 < s2) (ht : 0 < t) (hDd : 0 < Dd)
    (haa : 0 < aa) (hCz : 0 < Cz) :
    (-Dd) / aa * (s2 * Cz * (1 - (s2 - s1) / (s1 + s2) * (1 - exp ((-t) * Dd * (s1 + s2) / aa ^ 2))) - s1 * Cz * (1 + (s2 - s1) / (s1 + s2) * (1 - exp ((-t) * Dd * (s1 + s2) / aa ^ 2)))) = (-Dd) * Cz / aa * (s2 - s1) * exp ((-t) * Dd * (s1 + s2) / aa ^ 2) := by
  field_simp
  ring

/-- For the given concentration C₁, the rate of change of boron per unit area in the cell at the oxide, aa·dC₁/dt, equals (Dd·Cz/aa)·(s2 − s1)·exp(−t/τ), which is −J. -/
theorem oxide_cell_boron_accumulation_rate (s1 s2 t Dd aa Cz : ℝ) (hs1 : 0 < s1) (hs2 : 0 < s2) (ht : 0 < t) (hDd : 0 < Dd)
    (haa : 0 < aa) (hCz : 0 < Cz) :
    aa * deriv (fun t ↦ Cz * (1 + (s2 - s1) / (s1 + s2) * (1 - exp ((-t) * Dd * (s1 + s2) / aa ^ 2)))) t = Dd * Cz / aa * (s2 - s1) * exp ((-t) * Dd * (s1 + s2) / aa ^ 2) := by
  have hder : HasDerivAt (fun t ↦ Cz * (1 + (s2 - s1) / (s1 + s2) * (1 - exp ((-t) * Dd * (s1 + s2) / aa ^ 2)))) _ t :=
    (((((((hasDerivAt_id' _).fun_neg.mul_const Dd).mul_const (s1 + s2)).div_const (aa ^ 2)).exp.const_sub 1).const_mul ((s2 - s1) / (s1 + s2))).const_add 1).const_mul Cz
  rw [hder.deriv]
  field_simp

end BoronPileUpAtAnInterstitial
